import Mathlib

/-!
# Plasma frequency from a hairpin resonator with sheaths

A hairpin resonator is a two-wire line, shorted at one end and open at the other, used here in its quarter-wave mode. In plasma, each wire is surrounded by an electron-free sheath. The line is uniform and lossless, and its inductance per length is the same in plasma as in vacuum. The plasma is uniform, cold, collisionless and unmagnetised. The transverse field is quasi-static, the sheath edges are equipotentials, and the sheath radius is much smaller than the wire spacing.

X is the square of the resonance frequency in vacuum, and Y is the square of the resonance frequency in plasma. sv = ln(b/a)/ln(D/a), where a is the wire radius, b the outer radius of the sheath and D the distance between the wire axes. The squared plasma frequency is Y(Y − X)/(Y − sv·X), and the relative permittivity of the plasma at resonance is 1 minus this value divided by Y.
-/

open Real

namespace PlasmaFrequencyFromAHairpinResonator

/-- The squared plasma frequency Y(Y − X)/(Y − sv·X) satisfies the resonance condition sv + (1 − sv)/ε = Y/X, where ε is the relative permittivity of the plasma at resonance. -/
theorem plasma_frequency_satisfies_resonance_condition (X Y sv : ℝ) (hX : 0 < X) (hY : 0 < Y) (hsv : 0 < sv)
    (hne : 1 - Y * (Y - X) / (Y - sv * X) / Y ≠ 0) (hne1 : Y - sv * X ≠ 0) :
    sv + (1 - sv) / (1 - Y * (Y - X) / (Y - sv * X) / Y) = Y / X := by
  grind

/-- At fixed resonance frequencies, the derivative of the logarithm of the squared plasma frequency with respect to sv is X/(Y − sv·X). -/
theorem deriv_log_plasma_frequency_sq_wrt_sheath_fraction (X Y sv : ℝ) (hX : 0 < X) (hY : 0 < Y) (hsv : 0 < sv) (hne : Y - sv * X ≠ 0) :
    deriv (fun sv ↦ log Y + log (Y - X) - log (Y - sv * X)) sv = X / (Y - sv * X) := by
  have hder : HasDerivAt (fun sv ↦ log Y + log (Y - X) - log (Y - sv * X)) _ sv :=
    ((((hasDerivAt_id' _).mul_const X).const_sub Y).log hne).const_sub (log Y + log (Y - X))
  rw [hder.deriv]
  ring

/-- At fixed X and sv, the derivative of the logarithm of the squared plasma frequency with respect to the logarithm of the resonance frequency in plasma, written as 2Y times the derivative with respect to Y, is 2(1 + Y/(Y − X) − Y/(Y − sv·X)). -/
theorem log_sensitivity_of_plasma_frequency_sq_to_resonance_frequency (X Y sv : ℝ) (hX : 0 < X) (hY : 0 < Y) (hsv : 0 < sv) (hne : Y - X ≠ 0)
    (hne1 : Y - sv * X ≠ 0) :
    2 * Y * deriv (fun Y ↦ log Y + log (Y - X) - log (Y - sv * X)) Y = 2 * (1 + Y / (Y - X) - Y / (Y - sv * X)) := by
  have hder : HasDerivAt (fun Y ↦ log Y + log (Y - X) - log (Y - sv * X)) _ Y :=
    (((hasDerivAt_id' _).log (by positivity)).fun_add (((hasDerivAt_id' _).sub_const X).log hne)).fun_sub (((hasDerivAt_id' _).sub_const (sv * X)).log hne1)
  rw [hder.deriv]
  field_simp

end PlasmaFrequencyFromAHairpinResonator
